import Mathlib

/-!
# Point-defect loss at the surfaces of foils and spherical grains

A mobile point defect is generated uniformly at rate G per volume and diffuses in steady state with diffusivity D. Its concentration c is the excess over the value at the boundary, which absorbs perfectly. Smeared-out interior sinks remove defects at the rate Dk²c per volume, with constant k > 0. Without gradients, c would be c∞ = G/(Dk²); the relative depletion is 1 − c/c∞.

In a laterally unbounded foil of thickness l, the depletion is cosh(kx)/cosh(kl/2), with x the distance from the midplane. In a spherical grain of radius b, it is b sinh(kr)/(r sinh(kb)), with r the distance from the centre. The sink strength of the foil faces is their loss rate per volume of foil, divided by D and the mean concentration.
-/

open Real

namespace PointDefectLossAtTheSurfaces

/-- The slope of the depletion at the face x = l/2, taken with the mean concentration c∞(1 − tanh(kl/2)/(kl/2)), gives the sink strength of the two foil faces as k²/((kl/2) coth(kl/2) − 1). -/
theorem foil_surface_sink_strength_from_depletion_slope (k l : ℝ) (hk : 0 < k) (hl : 0 < l) (hne : l * (1 - tanh (k * l / 2) / (k * l / 2)) ≠ 0)
    (hne1 : k * l / 2 / tanh (k * l / 2) - 1 ≠ 0) :
    2 * deriv (fun x ↦ cosh (k * x) / cosh (k * l / 2)) (l / 2) / (l * (1 - tanh (k * l / 2) / (k * l / 2))) = k ^ 2 / (k * l / 2 / tanh (k * l / 2) - 1) := by
  have hder : HasDerivAt (fun x ↦ cosh (k * x) / cosh (k * l / 2)) _ (l / 2) :=
    ((hasDerivAt_id' _).const_mul k).cosh.div_const (cosh (k * l / 2))
  rw [hder.deriv]
  rw [Real.tanh_eq_sinh_div_cosh]
  field_simp

/-- The slope of the depletion at the grain boundary r = b gives the fraction of generated defects lost there as 3(kb coth(kb) − 1)/(kb)². -/
theorem grain_boundary_loss_fraction_from_depletion_slope (k b : ℝ) (hk : 0 < k) (hb : 0 < b) :
    3 * deriv (fun r ↦ b * sinh (k * r) / (r * sinh (k * b))) b / (b * k ^ 2) = 3 * (k * b / tanh (k * b) - 1) / (k * b) ^ 2 := by
  have hder : HasDerivAt (fun r ↦ b * sinh (k * r) / (r * sinh (k * b))) _ b :=
    (((hasDerivAt_id' _).const_mul k).sinh.const_mul b).fun_div ((hasDerivAt_id' _).mul_const (sinh (k * b))) (by positivity)
  rw [hder.deriv]
  rw [Real.tanh_eq_sinh_div_cosh]
  field_simp

end PointDefectLossAtTheSurfaces
